import Mathlib

/-!
# The oxide term in the drain current of a junctionless double-gate transistor

A junctionless transistor has a uniformly doped n-type fin, of thickness tt and half-thickness aa, gated on both walls. Donors are fully ionised, depletion edges abrupt, the channel gradual, the mobility constant. es is the fin's permittivity, cc each gate's oxide capacitance per area, qn the elementary charge times donor density, and ll = es/cc a length. The voltage v between undepleted core and gate, counted from flat band, and the depletion depth x at each wall obey v = qn·(x²/(2·es) + x/cc); Xsrc is the non-negative root x. The drain current is a constant times the source-to-drain change of Fx, an antiderivative in x of (tt/2 − x)(x/es + 1/cc). Wrongly dropping the oxide term 1/cc from dv/dx gives Fwx instead, and a conductance at vanishing drain voltage proportional to (aa − x)·x/(x + ll), with x taken at the source.
-/

open Real

namespace TheOxideTermInTheDrain

/-- For v > 0, the depletion depth Xsrc = √((es/cc)² + 2·es·v/qn) − es/cc has the derivative es/(qn·(Xsrc + es/cc)) with respect to the core-to-gate voltage v. -/
theorem depletion_depth_deriv_wrt_voltage (es cc qn v Xsrc : ℝ) (hes : 0 < es) (hcc : 0 < cc) (hqn : 0 < qn) (hv : 0 < v)
    (hne : qn * (Xsrc + es / cc) ≠ 0)
    (eXsrc : Xsrc = √((es / cc) ^ 2 + 2 * es * v / qn) - es / cc) :
    deriv (fun v ↦ √((es / cc) ^ 2 + 2 * es * v / qn) - es / cc) v = es / (qn * (Xsrc + es / cc)) := by
  subst eXsrc
  have hder : HasDerivAt (fun v ↦ √((es / cc) ^ 2 + 2 * es * v / qn) - es / cc) _ v :=
    (((((hasDerivAt_id' _).const_mul (2 * es)).div_const qn).const_add ((es / cc) ^ 2)).sqrt (by positivity)).sub_const (es / cc)
  rw [hder.deriv]
  ring

/-- For x > 0, the factor (aa − x)·x/(x + ll) of the wrong conductance has the derivative (aa·ll − 2·ll·x − x²)/(x + ll)² with respect to the depletion depth x. -/
theorem wrong_conductance_factor_deriv_wrt_depth (x aa ll : ℝ) (hx : 0 < x) (haa : 0 < aa) (hll : 0 < ll) :
    deriv (fun x ↦ (aa - x) * x / (x + ll)) x = (aa * ll - 2 * ll * x - x ^ 2) / (x + ll) ^ 2 := by
  have hder : HasDerivAt (fun x ↦ (aa - x) * x / (x + ll)) _ x :=
    (((hasDerivAt_id' _).const_sub aa).fun_mul (hasDerivAt_id' _)).fun_div ((hasDerivAt_id' _).add_const ll) (by positivity)
  rw [hder.deriv]
  ring

/-- At depletion depth x, the correct antiderivative Fx for the drain current minus the wrong one Fwx, which omits the oxide term, equals x·(tt − x)/(2·cc). -/
theorem correct_minus_wrong_current_antiderivative (x tt es cc Fwx Fx : ℝ) (hx : 0 < x) (htt : 0 < tt) (hes : 0 < es) (hcc : 0 < cc)
    (eFwx : Fwx = tt * x ^ 2 / (4 * es) - x ^ 3 / (3 * es))
    (eFx : Fx = tt / 2 * (x ^ 2 / (2 * es) + x / cc) - x ^ 3 / (3 * es) - x ^ 2 / (2 * cc)) :
    Fx - Fwx = x * (tt - x) / (2 * cc) := by
  subst eFx eFwx
  ring

end TheOxideTermInTheDrain
